import Mathlib

/-!
# Residual moisture behind a hot bed of iron and iron oxide

Argon carrying water vapour and hydrogen flows through a hot bed of Fe and FeO, where FeO + H₂ ⇌ Fe + H₂O. The gases are ideal, argon is inert, and the solids are pure, with activity 1, and are not used up. The metal absorbs no hydrogen, free oxygen is neglected, and the total pressure is the same at inlet and outlet. The gas leaves in equilibrium with both solids.

The feed has water pressure w and hydrogen pressure g. The equilibrium constant k is the ratio of water to hydrogen pressure at the outlet. The water pressure falls by (w − k·g)/(1 + k) in the bed, and the hydrogen pressure rises by the same amount; a negative value means that the bed releases water.

For the temperature dependence, t is the absolute temperature, a a reference temperature at which the equilibrium constant is k, and b the standard reaction enthalpy, taken as constant and positive, divided by the gas constant.
-/

open Real

namespace ResidualMoistureBehindAHotBed

/-- When the water pressure falls and the hydrogen pressure rises by (w − k·g)/(1 + k), the ratio of water to hydrogen pressure at the outlet equals the equilibrium constant k. -/
theorem outlet_water_hydrogen_ratio_eq_equilibrium_constant (w g k : ℝ) (hw : 0 < w) (hg : 0 < g) (hk : 0 < k) (hne : g + (w - k * g) / (1 + k) ≠ 0) :
    (w - (w - k * g) / (1 + k)) / (g + (w - k * g) / (1 + k)) = k := by
  grind

/-- The water pressure left at the outlet is the fraction k/(1 + k) of the sum of the water and hydrogen pressures in the feed. -/
theorem outlet_water_pressure_eq_fraction_of_feed_sum (w g k : ℝ) (hw : 0 < w) (hg : 0 < g) (hk : 0 < k) :
    w - (w - k * g) / (1 + k) = k * (w + g) / (1 + k) := by
  field_simp
  ring

/-- The derivative of the outlet water pressure with respect to the water pressure in the feed, at fixed feed hydrogen and equilibrium constant, is k/(1 + k). -/
theorem deriv_outlet_water_pressure_wrt_feed_water (w g k : ℝ) (hw : 0 < w) (hg : 0 < g) (hk : 0 < k) :
    deriv (fun w ↦ k * (w + g) / (1 + k)) w = k / (1 + k) := by
  have hder : HasDerivAt (fun w ↦ k * (w + g) / (1 + k)) _ w :=
    (((hasDerivAt_id' _).add_const g).const_mul k).div_const (1 + k)
  rw [hder.deriv]
  ring

/-- The derivative of the outlet water pressure with respect to the hydrogen pressure in the feed, at fixed feed water and equilibrium constant, is k/(1 + k). -/
theorem deriv_outlet_water_pressure_wrt_feed_hydrogen (w g k : ℝ) (hw : 0 < w) (hg : 0 < g) (hk : 0 < k) :
    deriv (fun g ↦ k * (w + g) / (1 + k)) g = k / (1 + k) := by
  have hder : HasDerivAt (fun g ↦ k * (w + g) / (1 + k)) _ g :=
    (((hasDerivAt_id' _).const_add w).const_mul k).div_const (1 + k)
  rw [hder.deriv]
  ring

/-- If the equilibrium constant depends on temperature as k·exp(b·(1/a − 1/t)), the derivative of its logarithm with respect to the temperature t is b/t², as in the van 't Hoff equation. -/
theorem deriv_log_equilibrium_constant_wrt_temperature (k a b t : ℝ) (hk : 0 < k) (ha : 0 < a) (hb : 0 < b) (ht : 0 < t) :
    deriv (fun t ↦ log (k * exp (b * (1 / a - 1 / t)))) t = b / t ^ 2 := by
  have hder : HasDerivAt (fun t ↦ log (k * exp (b * (1 / a - 1 / t)))) _ t :=
    (((((hasDerivAt_const _ 1).fun_div (hasDerivAt_id' _) (by positivity)).const_sub (1 / a)).const_mul b).exp.const_mul k).log (by positivity)
  rw [hder.deriv]
  field_simp
  ring

/-- At fixed feed pressures, the derivative of the logarithm of the outlet water pressure with respect to the logarithm of the equilibrium constant is 1/(1 + k). -/
theorem log_sensitivity_of_outlet_water_to_equilibrium_constant (w g k : ℝ) (hw : 0 < w) (hg : 0 < g) (hk : 0 < k) :
    k * deriv (fun k ↦ log (k * (w + g) / (1 + k))) k = 1 / (1 + k) := by
  have hder : HasDerivAt (fun k ↦ log (k * (w + g) / (1 + k))) _ k :=
    (((hasDerivAt_id' _).mul_const (w + g)).fun_div ((hasDerivAt_id' _).const_add 1) (by positivity)).log (by positivity)
  rw [hder.deriv]
  field_simp
  ring

end ResidualMoistureBehindAHotBed
